import Mathlib

/-!
# Electron accumulation layer at a low-barrier metal contact

A metal contact at x = 0 accumulates electrons in a uniform n-type semiconductor in thermal equilibrium. The electrons obey Boltzmann statistics, all donors are ionised, holes are neglected and the permittivity ε is constant.

x is the distance from the contact, and ls = √(εkT/(q²n_s)) is the screening length at the surface, with k the Boltzmann constant, T the temperature, q the elementary charge and n_s the electron density at the surface. Without the donor charge, the electron density is n_a = n_s/(1 + x/(√2·ls))².

w = qψ/(kT) is the reduced potential, where ψ is the electrostatic potential measured from its value deep in the semiconductor. With the donors included, the squared field is proportional to e^w − w − 1. The fraction δ = (1 + w)·e^(−w) is the part of e^w that the terms −w − 1 take away.
-/

open Real

namespace ElectronAccumulationLayerAtALow

/-- The logarithmic slope −d(ln n_a)/dx of the electron density without donor charge is 2/(√2·ls + x) at every distance x > 0. -/
theorem log_slope_of_accumulation_density (x ls : ℝ) (hx : 0 < x) (hls : 0 < ls) :
    -deriv (fun x ↦ (-2) * log (1 + x / (√2 * ls))) x = 2 / (√2 * ls + x) := by
  have hder : HasDerivAt (fun x ↦ (-2) * log (1 + x / (√2 * ls))) _ x :=
    ((((hasDerivAt_id' _).div_const (√2 * ls)).const_add 1).log (by positivity)).const_mul (-2)
  rw [hder.deriv]
  field_simp

/-- The derivative of the fraction δ = (1 + w)·e^(−w) with respect to the reduced potential w is −w·e^(−w) for w > 0. -/
theorem deriv_of_fraction_delta (w : ℝ) (hw : 0 < w) :
    deriv (fun w ↦ (1 + w) * exp (-w)) w = (-w) * exp (-w) := by
  have hder : HasDerivAt (fun w ↦ (1 + w) * exp (-w)) _ w :=
    ((hasDerivAt_id' _).const_add 1).fun_mul (hasDerivAt_id' _).fun_neg.exp
  rw [hder.deriv]
  ring

end ElectronAccumulationLayerAtALow
